import Mathlib

/-!
# Light scattering by a fluid: fluctuation work, turbidity, the central line and the van der Waals model

A fluid in equilibrium scatters light through small density fluctuations. The Einstein–Smoluchowski turbidity is 8π³k_BTκ_T g²/(3λ⁴), with g = ρ dε/dρ (ρ density, ε relative permittivity). Lw is the vacuum wavelength λ, Nn the number density, bp the polarisability volume.

Ts is the temperature T, ws the specific volume, cvs the isochoric specific heat, als the thermal expansion coefficient, kps the isothermal compressibility κ_T; dTs and dws are deviations of Ts and ws.

In linearised hydrodynamics, the Laplace-transformed density correlation at wavenumber q has denominator Q(z) = z(z + gm·aa)(z + bb) + Om²(z + aa). Here gm = c_p/c_V, Om is q times the adiabatic sound speed, aa is q² times the thermal diffusivity, and bb is q²/ρ times the longitudinal viscosity.

For a van der Waals fluid, r = ρ/ρ_c and Ds = (T − T_c)/T_c, with c marking critical values.
-/

open Real

namespace LightScatteringByAFluidFluctuation

/-- Insert the linear deviations of specific entropy, δs = (cvs/Ts)·dTs + (als/kps)·dws, and of pressure, δp = (als/kps)·dTs − dws/(ws·kps), into dTs·δs − δp·dws, which is twice the work per unit mass of a fluctuation. With all quantities taken positive, the cross terms cancel, leaving (cvs/Ts)·dTs² + dws²/(ws·kps). -/
theorem fluctuation_work_cross_terms_cancel (Ts ws cvs als kps dTs dws : ℝ) (hTs : 0 < Ts) (hws : 0 < ws) (hcvs : 0 < cvs)
    (hals : 0 < als) (hkps : 0 < kps) (hdTs : 0 < dTs) (hdws : 0 < dws) :
    dTs * (cvs / Ts * dTs + als / kps * dws) - (als / kps * dTs - dws / (ws * kps)) * dws = cvs / Ts * dTs ^ 2 + dws ^ 2 / (ws * kps) := by
  ring

/-- With the ideal gas values k_BTκ_T = 1/Nn and g = 4π·Nn·bp, the Einstein–Smoluchowski turbidity equals Nn times Rayleigh's cross section for one molecule, (8π/3)(2π/Lw)⁴·bp². -/
theorem ideal_gas_turbidity_eq_number_density_mul_rayleigh_cross_section (Lw Nn bp : ℝ) (hLw : 0 < Lw) (hNn : 0 < Nn) (hbp : 0 < bp) :
    8 * π ^ 3 / (3 * Lw ^ 4) * (1 / Nn) * (4 * π * Nn * bp) ^ 2 = Nn * (8 * π / 3) * (2 * π / Lw) ^ 4 * bp ^ 2 := by
  field_simp
  ring

/-- With both damping rates aa and bb in Q multiplied by a factor ee, the quotient (∂Q/∂ee)/(∂Q/∂z) at z = 0 and ee = 0 equals aa. This quotient is minus the first-order shift, due to damping, of the root z = 0 that belongs to the central (Rayleigh) line. -/
theorem central_root_first_order_decay_rate_eq_thermal_rate (aa bb Om gm : ℝ) (haa : 0 < aa) (hbb : 0 < bb) (hOm : 0 < Om) (hgm : 0 < gm)
    (hne : deriv (fun z ↦ z * (z + gm * 0 * aa) * (z + 0 * bb) + Om ^ 2 * (z + 0 * aa)) 0 ≠ 0) :
    deriv (fun ee ↦ 0 * (0 + gm * ee * aa) * (0 + ee * bb) + Om ^ 2 * (0 + ee * aa)) 0 / deriv (fun z ↦ z * (z + gm * 0 * aa) * (z + 0 * bb) + Om ^ 2 * (z + 0 * aa)) 0 = aa := by
  have hder1 : HasDerivAt (fun ee ↦ 0 * (0 + gm * ee * aa) * (0 + ee * bb) + Om ^ 2 * (0 + ee * aa)) _ 0 :=
    ((((((hasDerivAt_id' _).const_mul gm).mul_const aa).const_add 0).const_mul 0).fun_mul (((hasDerivAt_id' _).mul_const bb).const_add 0)).fun_add ((((hasDerivAt_id' _).mul_const aa).const_add 0).const_mul (Om ^ 2))
  have hder2 : HasDerivAt (fun z ↦ z * (z + gm * 0 * aa) * (z + 0 * bb) + Om ^ 2 * (z + 0 * aa)) _ 0 :=
    (((hasDerivAt_id' _).fun_mul ((hasDerivAt_id' _).add_const (gm * 0 * aa))).fun_mul ((hasDerivAt_id' _).add_const (0 * bb))).fun_add (((hasDerivAt_id' _).add_const (0 * aa)).const_mul (Om ^ 2))
  rw [hder1.deriv, hder2.deriv]
  field_simp
  ring

/-- Above the critical temperature, the derivative of the reduced van der Waals pressure p/p_c = 8(1 + Ds)r/(3 − r) − 3r² with respect to the reduced density r, at fixed temperature, equals 6·Ds at the critical density r = 1. -/
theorem van_der_waals_isotherm_slope_at_critical_density (Ds : ℝ) (hDs : 0 < Ds) :
    deriv (fun r ↦ 8 * (1 + Ds) * r / (3 - r) - 3 * r ^ 2) 1 = 6 * Ds := by
  have hder : HasDerivAt (fun r ↦ 8 * (1 + Ds) * r / (3 - r) - 3 * r ^ 2) _ 1 :=
    (((hasDerivAt_id' _).const_mul (8 * (1 + Ds))).fun_div ((hasDerivAt_id' _).const_sub 3) (by positivity)).fun_sub (((hasDerivAt_id' _).fun_pow 2).const_mul 3)
  rw [hder.deriv]
  ring

end LightScatteringByAFluidFluctuation
